import Mathlib

/-!
# Steady dopant profile and effective partition coefficient in melt growth

A crystal grows at a steady rate v₀ from a doped melt, through a stagnant melt film of thickness d with diffusivity D. The interface is planar, melt and crystal have equal density, and there is no diffusion in the solid. The melt has a constant bulk concentration at the outer edge of the film.

Del is v₀d/D, and kk is the interface partition coefficient, the dopant concentration in the solid divided by that in the melt at the interface. x is the distance from the interface into the melt, divided by d. The steady melt concentration, divided by its value at the interface, is kk + (1 − kk)·exp(−Del·x). ke is the effective partition coefficient, the concentration in the solid divided by the bulk concentration in the melt: ke = kk/(kk + (1 − kk)·exp(−Del)).
-/

open Real

namespace SteadyDopantProfileAndEffectivePartition

/-- The steady concentration profile satisfies the solute balance at the interface: its slope with respect to x at x = 0 is −Del·(1 − kk) times its value there. -/
theorem steady_profile_satisfies_interface_balance (Del kk : ℝ) (hDel : 0 < Del) (hkk : 0 < kk) :
    deriv (fun x ↦ kk + (1 - kk) * exp ((-Del) * x)) 0 = (-Del) * (1 - kk) * (kk + (1 - kk) * exp ((-Del) * 0)) := by
  have hder : HasDerivAt (fun x ↦ kk + (1 - kk) * exp ((-Del) * x)) _ 0 :=
    (((hasDerivAt_id' _).const_mul (-Del)).exp.const_mul (1 - kk)).const_add kk
  rw [hder.deriv]
  simp
  ring

/-- The derivative of the logarithm of the effective partition coefficient with respect to Del, at fixed kk, is 1 − ke. -/
theorem deriv_log_effective_partition_coefficient (Del kk ke : ℝ) (hDel : 0 < Del) (hkk : 0 < kk) (hne : kk + (1 - kk) * exp (-Del) ≠ 0)
    (eke : ke = kk / (kk + (1 - kk) * exp (-Del))) :
    deriv (fun Del ↦ log (kk / (kk + (1 - kk) * exp (-Del)))) Del = 1 - ke := by
  subst eke
  have hder : HasDerivAt (fun Del ↦ log (kk / (kk + (1 - kk) * exp (-Del)))) _ Del :=
    ((hasDerivAt_const _ kk).fun_div (((hasDerivAt_id' _).fun_neg.exp.const_mul (1 - kk)).const_add kk) hne).log (by positivity)
  rw [hder.deriv]
  field_simp
  ring

end SteadyDopantProfileAndEffectivePartition
